# Galitskii-Migdal energy of the Hubbard dimer with two electrons

Two sites $0$ and $1$ are joined by a hopping $t$ and carry an on-site interaction $U$; they hold one spin-up and one spin-down electron, described by real amplitudes $\psi(i,j)$ with the up electron on site $i$ and the down electron on site $j$. With $c=\sqrt{U^2+16t^2}$, $t\neq0$ and $U\neq0$, the poles and weights for removing an electron from the ground state give the energy $(U-c)/2$, the kinetic energy $-8t^2/c$ and the double occupancy, summed over both sites, $\tfrac12-\tfrac{U}{2c}$.

In Lean 4 with Mathlib:

```lean
import Mathlib

open Matrix
open scoped Kronecker

namespace HubbardDimerGalitskiiMigdal

noncomputable section

/-- Real amplitudes `ψ (i, j)`: spin-up electron on site `i`, spin-down electron on site `j`. -/
abbrev State := Fin 2 × Fin 2 → ℝ

/-- One-electron hopping matrix of the dimer. -/
def hop (t : ℝ) : Matrix (Fin 2) (Fin 2) ℝ := !![0, -t; -t, 0]

/-- Kinetic energy of both electrons. -/
def kinetic (t : ℝ) : Matrix (Fin 2 × Fin 2) (Fin 2 × Fin 2) ℝ :=
  hop t ⊗ₖ (1 : Matrix (Fin 2) (Fin 2) ℝ) + (1 : Matrix (Fin 2) (Fin 2) ℝ) ⊗ₖ hop t

/-- Number of doubly occupied sites. -/
def doublon : Matrix (Fin 2 × Fin 2) (Fin 2 × Fin 2) ℝ :=
  diagonal fun p => if p.1 = p.2 then 1 else 0

/-- Hubbard Hamiltonian for one up and one down electron. -/
def hamiltonian (t U : ℝ) : Matrix (Fin 2 × Fin 2) (Fin 2 × Fin 2) ℝ := kinetic t + U • doublon

/-- Relative sign of the two site amplitudes of orbital `k`. -/
def parity (k : Fin 2) : ℝ := ![1, -1] k

/-- Symmetric (`k = 0`) and antisymmetric (`k = 1`) orbital. -/
def orbital (k : Fin 2) : Fin 2 → ℝ := ![√(1 / 2), parity k * √(1 / 2)]

/-- Orbital levels `-t` and `t`. -/
def level (t : ℝ) (k : Fin 2) : ℝ := ![-t, t] k

/-- One-electron state left after removing spin up (`true`) or down (`false`) from orbital `k`. -/
def annihilate : Bool → Fin 2 → State → Fin 2 → ℝ
  | true, k, ψ => fun j => ∑ i, orbital k i * ψ (i, j)
  | false, k, ψ => fun i => -∑ j, orbital k j * ψ (i, j)

/-- Removal pole: energy `E` minus the level `l` of the remaining electron. -/
def pole (t E : ℝ) (l : Fin 2) : ℝ := E - level t l

/-- Lehmann weight `⟨l| c_{kσ} |ψ⟩²`. -/
def weight (ψ : State) (σ : Bool) (k l : Fin 2) : ℝ := (orbital l ⬝ᵥ annihilate σ k ψ) ^ 2

/-- Galitskii-Migdal energy: half the sum of (pole + level) times weight over both spins. -/
def gmEnergy (t E : ℝ) (ψ : State) : ℝ :=
  1 / 2 * ∑ σ, ∑ k, ∑ l, (pole t E l + level t k) * weight ψ σ k l

/-- Sum of level times removal weight over both spins. -/
def spectralKinetic (t : ℝ) (ψ : State) : ℝ := ∑ σ, ∑ k, ∑ l, level t k * weight ψ σ k l

/-- The energy scale `c = √(U² + 16 t²)`. -/
def gap (t U : ℝ) : ℝ := √(U ^ 2 + 16 * t ^ 2)

/-- The energy `E₀ = (U - c) / 2`. -/
def groundEnergy (t U : ℝ) : ℝ := (U - gap t U) / 2

/-- Length of the vector with ionic amplitudes `2t` and covalent amplitudes `U - E₀`. -/
def groundNorm (t U : ℝ) : ℝ := √(2 * (4 * t ^ 2 + (U - groundEnergy t U) ^ 2))

/-- The state with ionic amplitudes `2t` and covalent amplitudes `U - E₀`, over its length. -/
def groundState (t U : ℝ) : State :=
  fun p => (if p.1 = p.2 then 2 * t else U - groundEnergy t U) / groundNorm t U

/-- `E₀ (E₀ - U) = 4t²`, and `E₀` is at most `0` and `U`, strictly below them if `t ≠ 0`. -/
theorem groundEnergy_facts (t U : ℝ) :
    groundEnergy t U * (groundEnergy t U - U) = 4 * t ^ 2 ∧ groundEnergy t U ≤ 0 ∧
    groundEnergy t U ≤ U ∧ (t ≠ 0 → groundEnergy t U < 0 ∧ groundEnergy t U < U) := by
  have hc : gap t U ^ 2 = U ^ 2 + 16 * t ^ 2 := Real.sq_sqrt (by positivity)
  have h1 : |U| ≤ gap t U := Real.abs_le_sqrt (by nlinarith [sq_nonneg t])
  have h2 := abs_le.mp h1
  unfold groundEnergy
  refine ⟨by linear_combination (1 / 4) * hc, by linarith [h2.2], by linarith [h2.1], ?_⟩
  intro ht
  have h4 : 0 < t ^ 2 := by positivity
  have h3 : |U| < gap t U := (Real.lt_sqrt (abs_nonneg U)).mpr (by rw [sq_abs]; linarith)
  have h5 := abs_lt.mp h3
  exact ⟨by linarith [h5.2], by linarith [h5.1]⟩

/-- The orbitals are orthonormal eigenvectors of the hopping matrix with levels `-t` and `t`. -/
theorem orbital_eigen (t : ℝ) (k l : Fin 2) :
    hop t *ᵥ orbital k = level t k • orbital k ∧
    orbital k ⬝ᵥ orbital l = if k = l then 1 else 0 := by
  constructor
  · funext i
    fin_cases k <;> fin_cases i <;>
      simp [hop, orbital, parity, level, mulVec, dotProduct, Fin.sum_univ_two]
  · have hr : √(1 / 2 : ℝ) * √(1 / 2) = 1 / 2 := Real.mul_self_sqrt (by norm_num)
    have h : orbital k ⬝ᵥ orbital l = (1 + parity k * parity l) / 2 := by
      have o0 : ∀ k, orbital k 0 = √(1 / 2) := fun _ => rfl
      have o1 : ∀ k, orbital k 1 = parity k * √(1 / 2) := fun _ => rfl
      simp only [dotProduct, Fin.sum_univ_two, o0, o1]
      linear_combination (1 + parity k * parity l) * hr
    rw [h]
    fin_cases k <;> fin_cases l <;> simp [parity]

/-- Spin-up weights in site amplitudes; spin-down weights follow by exchanging `k` and `l`. -/
theorem weight_eq (ψ : State) (k l : Fin 2) :
    weight ψ true k l = (ψ (0, 0) + parity k * ψ (1, 0) + parity l * ψ (0, 1)
      + parity k * parity l * ψ (1, 1)) ^ 2 / 4 ∧
    weight ψ false k l = weight ψ true l k := by
  have hr : √(1 / 2 : ℝ) * √(1 / 2) = 1 / 2 := Real.mul_self_sqrt (by norm_num)
  have o0 : ∀ k, orbital k 0 = √(1 / 2) := fun _ => rfl
  have o1 : ∀ k, orbital k 1 = parity k * √(1 / 2) := fun _ => rfl
  simp only [weight, annihilate, dotProduct, Fin.sum_univ_two, o0, o1]
  generalize √(1 / 2 : ℝ) = r at hr ⊢
  constructor
  · linear_combination ((ψ (0, 0) + parity k * ψ (1, 0) + parity l * ψ (0, 1)
      + parity k * parity l * ψ (1, 1)) ^ 2 * (r * r + 1 / 2)) * hr
  · ring

/-- The level-weighted removal spectrum equals the kinetic expectation value in any state. -/
theorem kinetic_sum_rule (t : ℝ) (ψ : State) :
    spectralKinetic t ψ = ψ ⬝ᵥ kinetic t *ᵥ ψ := by
  have hu := fun k l => (weight_eq ψ k l).1
  have hd := fun k l => (weight_eq ψ k l).2
  simp only [spectralKinetic, Fintype.sum_bool, Fin.sum_univ_two, hd, hu]
  simp [parity, level, kinetic, hop, mulVec, dotProduct, Fintype.sum_prod_type,
    Fin.sum_univ_two, one_apply]
  ring

/-- For a normalised eigenstate of energy `E` the Galitskii-Migdal sum equals `E = ⟨H⟩`, and
minus the spectral kinetic energy it equals `U` times the double occupancy. -/
theorem galitskii_migdal_eigenstate {t U E : ℝ} {ψ : State} (hn : ψ ⬝ᵥ ψ = 1)
    (hψ : hamiltonian t U *ᵥ ψ = E • ψ) :
    gmEnergy t E ψ = E ∧ gmEnergy t E ψ = ψ ⬝ᵥ hamiltonian t U *ᵥ ψ ∧
    gmEnergy t E ψ - spectralKinetic t ψ = U * (ψ ⬝ᵥ doublon *ᵥ ψ) := by
  have hu := fun k l => (weight_eq ψ k l).1
  have hd := fun k l => (weight_eq ψ k l).2
  have hE : ψ ⬝ᵥ hamiltonian t U *ᵥ ψ = E := by
    rw [hψ, dotProduct_smul, hn, smul_eq_mul, mul_one]
  have hsplit : ψ ⬝ᵥ hamiltonian t U *ᵥ ψ
      = ψ ⬝ᵥ kinetic t *ᵥ ψ + U * (ψ ⬝ᵥ doublon *ᵥ ψ) := by
    simp [hamiltonian, mulVec, dotProduct, Fintype.sum_prod_type, Fin.sum_univ_two]
    ring
  -- the level terms cancel between the spins and the weights of each spin sum to one
  have hgm : gmEnergy t E ψ = E := by
    have p0 : parity 0 = 1 := rfl
    have p1 : parity 1 = -1 := rfl
    simp only [dotProduct, Fintype.sum_prod_type, Fin.sum_univ_two] at hn
    simp only [gmEnergy, pole, Fintype.sum_bool, Fin.sum_univ_two, hd, hu, p0, p1]
    linear_combination E * hn
  refine ⟨hgm, by rw [hgm, hE], ?_⟩
  rw [hgm, kinetic_sum_rule]
  linarith

/-- `E₀` bounds the energy of every state with one up and one down electron from below. -/
theorem groundEnergy_le (t U : ℝ) (x : State) :
    groundEnergy t U * (x ⬝ᵥ x) ≤ x ⬝ᵥ hamiltonian t U *ᵥ x := by
  obtain ⟨hq, h0, hU, -⟩ := groundEnergy_facts t U
  generalize groundEnergy t U = E at hq h0 hU ⊢
  have hp : 0 ≤ U - E := by linarith
  have hm : 0 ≤ -E := by linarith
  -- arithmetic-geometric mean inequality in the symmetric sector
  have key : ∀ s r : ℝ, 4 * t * s * r ≤ (U - E) * s ^ 2 + -E * r ^ 2 := by
    intro s r
    have hb : 0 ≤ (U - E) * s ^ 2 + -E * r ^ 2 :=
      add_nonneg (mul_nonneg hp (sq_nonneg s)) (mul_nonneg hm (sq_nonneg r))
    have h1 : ((U - E) * s ^ 2 + -E * r ^ 2) ^ 2
        = ((U - E) * s ^ 2 - -E * r ^ 2) ^ 2 + (4 * t * s * r) ^ 2 := by
      linear_combination 4 * s ^ 2 * r ^ 2 * hq
    have h2 : (4 * t * s * r) ^ 2 ≤ ((U - E) * s ^ 2 + -E * r ^ 2) ^ 2 := by
      rw [h1]; exact le_add_of_nonneg_left (sq_nonneg _)
    exact (le_abs_self _).trans ((sq_le_sq.mp h2).trans_eq (abs_of_nonneg hb))
  have hH : x ⬝ᵥ hamiltonian t U *ᵥ x = -2 * t * (x (0, 0) + x (1, 1)) * (x (0, 1) + x (1, 0))
      + U * (x (0, 0) ^ 2 + x (1, 1) ^ 2) := by
    simp [hamiltonian, kinetic, doublon, hop, mulVec, dotProduct, Fintype.sum_prod_type,
      Fin.sum_univ_two, one_apply, diagonal_apply]
    ring
  rw [hH]
  simp only [dotProduct, Fintype.sum_prod_type, Fin.sum_univ_two]
  nlinarith [key (x (0, 0) + x (1, 1)) (x (0, 1) + x (1, 0)),
    mul_nonneg hp (sq_nonneg (x (0, 0) - x (1, 1))),
    mul_nonneg hm (sq_nonneg (x (0, 1) - x (1, 0)))]

/-- For `t ≠ 0` a normalised eigenstate at `E₀` has equal ionic amplitudes `a` and equal covalent amplitudes
`b`, with `a² + b² = 1/2`, `ab = t/c`, `a² = (c - U)/(4c)` and `c > 0`. -/
theorem ground_amplitudes {t U : ℝ} {ψ : State} (ht : t ≠ 0) (hn : ψ ⬝ᵥ ψ = 1)
    (hψ : hamiltonian t U *ᵥ ψ = groundEnergy t U • ψ) :
    ψ (1, 1) = ψ (0, 0) ∧ ψ (1, 0) = ψ (0, 1) ∧ ψ (0, 0) ^ 2 + ψ (0, 1) ^ 2 = 1 / 2 ∧
    ψ (0, 0) * ψ (0, 1) = t / gap t U ∧ ψ (0, 0) ^ 2 = (gap t U - U) / (4 * gap t U) ∧
    0 < gap t U := by
  obtain ⟨h0, hU⟩ := (groundEnergy_facts t U).2.2.2 ht
  have hc : gap t U = U - 2 * groundEnergy t U := by unfold groundEnergy; ring
  generalize groundEnergy t U = E at h0 hU hc hψ
  have hpos : 0 < gap t U := by linarith
  have f00 := congrFun hψ (0, 0)
  have f01 := congrFun hψ (0, 1)
  have f10 := congrFun hψ (1, 0)
  have f11 := congrFun hψ (1, 1)
  simp [hamiltonian, kinetic, doublon, hop, mulVec, dotProduct, Fintype.sum_prod_type,
    Fin.sum_univ_two, one_apply, diagonal_apply] at f00 f01 f10 f11
  have h1 : ψ (1, 1) = ψ (0, 0) :=
    mul_left_cancel₀ (sub_pos.mpr hU).ne' (by linarith)
  have h2 : ψ (1, 0) = ψ (0, 1) := mul_left_cancel₀ h0.ne (by linarith)
  simp only [dotProduct, Fintype.sum_prod_type, Fin.sum_univ_two, h1, h2] at hn
  rw [h2] at f00
  rw [h1] at f01
  -- the reduced two-by-two eigenvalue problem
  have A : 2 * t * ψ (0, 1) = (U - E) * ψ (0, 0) := by linarith
  have B : 2 * t * ψ (0, 0) = -E * ψ (0, 1) := by linarith
  have N : ψ (0, 0) ^ 2 + ψ (0, 1) ^ 2 = 1 / 2 := by linarith
  refine ⟨h1, h2, N, ?_, ?_, hpos⟩
  · rw [eq_div_iff hpos.ne']
    linear_combination ψ (0, 0) * ψ (0, 1) * hc - ψ (0, 0) * B - ψ (0, 1) * A + 2 * t * N
  · rw [eq_div_iff (mul_pos four_pos hpos).ne']
    linear_combination
      4 * (ψ (0, 0) ^ 2 * hc + ψ (0, 1) * B - ψ (0, 0) * A - E * N) - hc

/-- Removal spectrum of a normalised eigenstate at `E₀` for `t ≠ 0`: poles `U/2 ± t - c/2` with weights `1/2 ± 2t/c` for each spin,
and zero weight when removed and remaining orbital differ. -/
theorem ground_spectrum {t U : ℝ} {ψ : State} (ht : t ≠ 0) (hn : ψ ⬝ᵥ ψ = 1)
    (hψ : hamiltonian t U *ᵥ ψ = groundEnergy t U • ψ) (σ : Bool) :
    pole t (groundEnergy t U) 0 = U / 2 + t - gap t U / 2 ∧
    pole t (groundEnergy t U) 1 = U / 2 - t - gap t U / 2 ∧
    weight ψ σ 0 0 = 1 / 2 + 2 * t / gap t U ∧ weight ψ σ 1 1 = 1 / 2 - 2 * t / gap t U ∧
    weight ψ σ 0 1 = 0 ∧ weight ψ σ 1 0 = 0 := by
  obtain ⟨h1, h2, N, hab, -⟩ := ground_amplitudes ht hn hψ
  have hu := fun k l => (weight_eq ψ k l).1
  have hd := fun k l => (weight_eq ψ k l).2
  have p0 : parity 0 = 1 := rfl
  have p1 : parity 1 = -1 := rfl
  have l0 : level t 0 = -t := rfl
  have l1 : level t 1 = t := rfl
  cases σ <;> simp only [pole, groundEnergy, l0, l1, hd, hu, p0, p1, h1, h2] <;>
    exact ⟨by ring, by ring, by linear_combination N + 2 * hab,
      by linear_combination N - 2 * hab, by ring, by ring⟩

/-- For `t ≠ 0`, `U ≠ 0` and a normalised eigenstate at `E₀` the Galitskii-Migdal energy is `(U - c)/2`, also from the
diagonal terms of one spin, the spectral kinetic energy is `-8t²/c`, and their difference over
`U` equals the double occupancy and `1/2 - U/(2c)`. -/
theorem galitskii_migdal_dimer {t U : ℝ} {ψ : State} (ht : t ≠ 0) (hU : U ≠ 0)
    (hn : ψ ⬝ᵥ ψ = 1) (hψ : hamiltonian t U *ᵥ ψ = groundEnergy t U • ψ) :
    (∀ σ, ∑ k, (pole t (groundEnergy t U) k + level t k) * weight ψ σ k k
      = (U - gap t U) / 2) ∧
    gmEnergy t (groundEnergy t U) ψ = (U - gap t U) / 2 ∧
    spectralKinetic t ψ = -8 * t ^ 2 / gap t U ∧
    (gmEnergy t (groundEnergy t U) ψ - spectralKinetic t ψ) / U = ψ ⬝ᵥ doublon *ᵥ ψ ∧
    (gmEnergy t (groundEnergy t U) ψ - spectralKinetic t ψ) / U = 1 / 2 - U / (2 * gap t U) := by
  obtain ⟨hE, -, hD⟩ := galitskii_migdal_eigenstate hn hψ
  obtain ⟨h1, -, -, -, ha, hpos⟩ := ground_amplitudes ht hn hψ
  have l0 : level t 0 = -t := rfl
  have l1 : level t 1 = t := rfl
  have hd : ψ ⬝ᵥ doublon *ᵥ ψ = ψ (0, 0) ^ 2 + ψ (1, 1) ^ 2 := by
    simp [doublon, mulVec, dotProduct, Fintype.sum_prod_type, Fin.sum_univ_two,
      diagonal_apply]
    ring
  refine ⟨fun σ => ?_, hE, ?_, ?_, ?_⟩
  · obtain ⟨a, b, c, d, -⟩ := ground_spectrum ht hn hψ σ
    rw [Fin.sum_univ_two, a, b, c, d, l0, l1]
    ring
  · obtain ⟨-, -, a, b, c, d⟩ := ground_spectrum ht hn hψ true
    obtain ⟨-, -, e, f, g, h⟩ := ground_spectrum ht hn hψ false
    simp only [spectralKinetic, Fintype.sum_bool, Fin.sum_univ_two, a, b, c, d, e, f, g, h,
      l0, l1]
    ring
  · rw [hD, mul_div_cancel_left₀ _ hU]
  · have hc := hpos.ne'
    rw [hD, mul_div_cancel_left₀ _ hU, hd, h1, ha]
    field_simp
    ring

/-- For `t ≠ 0` the state `groundState` is a normalised eigenstate with energy `E₀`. -/
theorem groundState_witness {t : ℝ} (U : ℝ) (ht : t ≠ 0) :
    groundState t U ⬝ᵥ groundState t U = 1 ∧
    hamiltonian t U *ᵥ groundState t U = groundEnergy t U • groundState t U := by
  have hq := (groundEnergy_facts t U).1
  have hpos : 0 < 2 * (4 * t ^ 2 + (U - groundEnergy t U) ^ 2) := by positivity
  have hN : groundNorm t U ^ 2 = 2 * (4 * t ^ 2 + (U - groundEnergy t U) ^ 2) :=
    Real.sq_sqrt hpos.le
  constructor
  · have h : groundState t U ⬝ᵥ groundState t U
        = 2 * (4 * t ^ 2 + (U - groundEnergy t U) ^ 2) / groundNorm t U ^ 2 := by
      simp [groundState, dotProduct, Fintype.sum_prod_type, Fin.sum_univ_two]
      ring
    rw [h, hN, div_self hpos.ne']
  · funext ⟨i, j⟩
    fin_cases i <;> fin_cases j <;>
      simp [hamiltonian, kinetic, doublon, hop, groundState, mulVec, dotProduct,
        Fintype.sum_prod_type, Fin.sum_univ_two, one_apply, diagonal_apply] <;>
      first | ring1 | linear_combination (groundNorm t U)⁻¹ * hq

end

end HubbardDimerGalitskiiMigdal
```

```lean
#print axioms HubbardDimerGalitskiiMigdal.orbital_eigen
-- 'HubbardDimerGalitskiiMigdal.orbital_eigen' depends on axioms: [propext, Classical.choice, Quot.sound]
#print axioms HubbardDimerGalitskiiMigdal.groundEnergy_le
-- 'HubbardDimerGalitskiiMigdal.groundEnergy_le' depends on axioms: [propext, Classical.choice, Quot.sound]
#print axioms HubbardDimerGalitskiiMigdal.galitskii_migdal_dimer
-- 'HubbardDimerGalitskiiMigdal.galitskii_migdal_dimer' depends on axioms: [propext, Classical.choice, Quot.sound]
```

## Definitions and conventions

`State` is the space of the four amplitudes. With the hopping matrix $h$ (`hop`, off-diagonal entries $-t$), the kinetic operator is $K=h\otimes1+1\otimes h$, the operator $D$ (`doublon`) is $1$ on the configurations with $i=j$ and $0$ otherwise, and $H=K+UD$. The orbitals are $u_k=(1,s_k)/\sqrt2$ with $s_0=1$, $s_1=-1$ (`parity`), and their levels are $\varepsilon_0=-t$, $\varepsilon_1=t$. For $t>0$ orbital $0$ is the bonding one.

`annihilate` is $\hat c_{k\sigma}$, the removal of spin $\sigma$ (`true` for up) from orbital $k$. Its minus sign for spin down comes from ordering the up creator first and vanishes when the amplitude is squared. The remaining electron feels no interaction, so its eigenstates are the $u_l$. Removal from a state of energy $E$ has pole $\omega_l=E-\varepsilon_l$, with no chemical potential subtracted, and weight $w_\sigma(k,l)=\langle l|\hat c_{k\sigma}|\psi\rangle^2$. Then

$$E_{GM}=\tfrac12\sum_{\sigma kl}(\omega_l+\varepsilon_k)\,w_\sigma(k,l),\qquad T=\sum_{\sigma kl}\varepsilon_k\,w_\sigma(k,l)$$

are `gmEnergy` and `spectralKinetic`. Finally `groundEnergy` is $E_0=(U-c)/2$, and `gap` is $c$, the distance from $E_0$ to the highest level $(U+c)/2$ with one electron of each spin. For $t\neq0$ it is neither the first excitation energy nor the charge gap of the dimer.

## What the theorems say

`galitskii_migdal_dimer` assumes $t\neq0$ of either sign, $U\neq0$, $\psi\cdot\psi=1$ and $H\psi=E_0\psi$. It concludes that $\sum_k(\omega_k+\varepsilon_k)w_\sigma(k,k)=(U-c)/2$ for each spin, that $E_{GM}=(U-c)/2$ and $T=-8t^2/c$, and that $(E_{GM}-T)/U$ equals both $\langle D\rangle$ and $\tfrac12-\tfrac{U}{2c}$. The condition $U\neq0$ enters only in the division by $U$. `ground_spectrum` gives the poles $U/2\pm t-c/2$ with weights $\tfrac12\pm 2t/c$, upper sign for orbital $0$, and zero weight for $k\neq l$. `groundEnergy_le` and `groundState_witness` together make $E_0$, for $t\neq0$, the lowest energy among normalised real states with one electron of each spin.

The Lehmann poles and weights are definitions here; no time-dependent Green's function is constructed, and electron addition does not appear. The Galitskii-Migdal formula is a statement for any particle number with a two-body interaction, whereas this system has two sites and two electrons, and the state after removal is non-interacting. In Green's-function approaches to electronic structure the formula yields the electronic energy from the removal part of the one-particle Green's function together with the one-electron Hamiltonian, and this two-site, two-electron model gives closed values against which an approximate spectrum can be compared.

## Sum rules for an eigenstate

`orbital_eigen` checks $hu_k=\varepsilon_ku_k$ and orthonormality entry by entry. Define the amplitudes in the orbital basis,

$$\phi(k,l)=\sum_{ij}u_k(i)u_l(j)\psi(i,j)=\tfrac12\big[\psi(0,0)+s_k\psi(1,0)+s_l\psi(0,1)+s_ks_l\psi(1,1)\big].$$

Then $w_\uparrow(k,l)=\phi(k,l)^2$ and $w_\downarrow(k,l)=\phi(l,k)^2$. This is `weight_eq`, whose proof uses only that the square of $\sqrt{1/2}$ is $1/2$.

Relabelling the down-spin sum gives $T=\sum_{kl}(\varepsilon_k+\varepsilon_l)\phi(k,l)^2=-2t\,[\phi(0,0)^2-\phi(1,1)^2]$. With $s=\psi(0,0)+\psi(1,1)$ and $r=\psi(0,1)+\psi(1,0)$ one has $\phi(0,0)=(s+r)/2$ and $\phi(1,1)=(s-r)/2$, so $T=-2tsr=\psi\cdot K\psi$ for every $\psi$. `kinetic_sum_rule` expands both sides in site amplitudes and closes with `ring`.

The same relabelling gives

$$E_{GM}=\tfrac12\sum_{kl}\big[(E-\varepsilon_l+\varepsilon_k)+(E-\varepsilon_k+\varepsilon_l)\big]\phi(k,l)^2=E\sum_{kl}\phi(k,l)^2=E .$$

The levels cancel between the spins, and only normalisation is used, which is the step `linear_combination E * hn` in `galitskii_migdal_eigenstate`. The eigenvalue equation enters through $\langle H\rangle=E$ (`hE`). Together with $\langle H\rangle=\langle K\rangle+U\langle D\rangle$ (`hsplit`) and the kinetic sum rule it gives $E_{GM}-T=U\langle D\rangle$ for any normalised eigenstate.

## The ground state

From $c^2=U^2+16t^2$ follows $E_0(E_0-U)=(c^2-U^2)/4=4t^2$, and $c\ge|U|$ gives $E_0\le0$ and $E_0\le U$, strictly when $t\neq0$ (`groundEnergy_facts`).

For the lower bound take any state $x$, form $s$ and $r$ from it as above, and set $d=x(0,0)-x(1,1)$, $e=x(0,1)-x(1,0)$. Then

$$x\cdot Hx-E_0\,x\cdot x=\tfrac12\big[(U-E_0)s^2-E_0r^2-4tsr\big]+\tfrac12(U-E_0)d^2-\tfrac12E_0e^2 .$$

The coefficients $U-E_0$ and $-E_0$ are non-negative with product $4t^2$, so the bracket is non-negative by the inequality of arithmetic and geometric means (`key`). `nlinarith` is handed exactly these three non-negative terms.

Now let $t\neq0$, $\psi\cdot\psi=1$ and $H\psi=E_0\psi$. The components $(0,0)$ and $(1,1)$ read $U\psi(i,i)-tr=E_0\psi(i,i)$, and their difference is $(U-E_0)[\psi(0,0)-\psi(1,1)]=0$. The other two read $-ts=E_0\psi(0,1)=E_0\psi(1,0)$. The strict bounds allow both factors to be cancelled, so $\psi(0,0)=\psi(1,1)=a$ and $\psi(0,1)=\psi(1,0)=b$, with

$$2tb=(U-E_0)a,\qquad 2ta=-E_0b,\qquad a^2+b^2=\tfrac12,$$

named `A`, `B`, `N` in `ground_amplitudes`. Since $c=U-2E_0>0$, adding $b$ times the first to $a$ times the second gives $c\,ab=2t(a^2+b^2)=t$. Comparing $a$ times the first with $b$ times the second gives $(U-E_0)a^2=-E_0(\tfrac12-a^2)$, hence $a^2=-E_0/(2c)=(c-U)/(4c)$. The two `linear_combination` calls carry these multipliers.

Inserting the amplitudes, $\phi(0,0)=a+b$, $\phi(1,1)=a-b$ and $\phi(0,1)=\phi(1,0)=0$. The diagonal weights are $\tfrac12\pm2ab=\tfrac12\pm2t/c$ for both spins, and the poles are $E_0\pm t$. For $k=l$ pole plus level is $E_0$, and the two weights add to one, which gives the single-spin sum. Further,

$$T=2\big[-t(\tfrac12+\tfrac{2t}{c})+t(\tfrac12-\tfrac{2t}{c})\big]=-\frac{8t^2}{c},\qquad \langle D\rangle=2a^2=\frac12-\frac{U}{2c}.$$

The main theorem assembles these values; for the last clause it cancels $U$ in `hD` and substitutes $a^2$.

`groundState` takes $a=2t/n$ and $b=(U-E_0)/n$ with $n^2=2[4t^2+(U-E_0)^2]$, where $n$ is `groundNorm`. The first amplitude equation then holds identically and the second is $E_0(E_0-U)=4t^2$, matching the alternatives `ring1` and `linear_combination (groundNorm t U)⁻¹ * hq` in `groundState_witness`.

## A numerical instance

Take $t=1$, $U=3$. Then $c=5$, $E_0=-1$ and $n=\sqrt{40}$, so $a=1/\sqrt{10}$ and $b=2/\sqrt{10}$, with $a^2+b^2=\tfrac12$ and $ab=\tfrac15=t/c$. The poles are $0$ and $-2$, with weights $(a+b)^2=0.9$ and $(a-b)^2=0.1$. One spin gives $(0-1)(0.9)+(-2+1)(0.1)=-1$. The kinetic energy is $T=2(-0.9+0.1)=-1.6=-8/5$, and $(E_{GM}-T)/U=0.6/3=0.2$, which agrees with $2a^2$ and with $\tfrac12-\tfrac{3}{10}$.
